import Mathlib

/-!
# Auger recombination and gain in a two-cell model of an interband cascade laser

The quantum well in each stage of an interband cascade laser is divided into cells, sN per unit area. Each cell has one electron level and one hole level, filled independently with probabilities fe and fh. In an Auger event, the electron–hole pair of one cell recombines and gives its energy to a carrier in a second cell, at rate sa if that cell holds an electron and sb if it holds a hole; the two rates add if it holds both. The Auger rate per cell is therefore fe·fh·(sa·fe + sb·fh). Cells holding both carriers amplify the laser light, and empty cells are taken to absorb it equally strongly. The symbol k is the total optical loss divided by the modal gain of all stages together with every level filled. Threshold then requires fe·fh − (1 − fe)(1 − fh) = k.
-/

open Real

namespace AugerRecombinationAndGainInA

/-- The Auger rate per unit area, sN times the rate per cell, equals Cₙn²p + Cₚnp². Here n = sN·fe and p = sN·fh are the sheet densities of electrons and holes, and the coefficients are Cₙ = sa/sN² and Cₚ = sb/sN². -/
theorem auger_rate_per_area_in_sheet_densities (sa sb fe fh sN : ℝ) (hsa : 0 < sa) (hsb : 0 < sb) (hfe : 0 < fe) (hfh : 0 < fh)
    (hsN : 0 < sN) :
    sN * fe * fh * (sa * fe + sb * fh) = sa / sN ^ 2 * (sN * fe) ^ 2 * (sN * fh) + sb / sN ^ 2 * (sN * fe) * (sN * fh) ^ 2 := by
  field_simp

/-- The net gain, relative to its value with all levels filled, equals fe + fh − 1. -/
theorem relative_net_gain_eq_sum_of_fillings_sub_one (fe fh : ℝ) (hfe : 0 < fe) (hfh : 0 < fh) :
    fe * fh - (1 - fe) * (1 - fh) = fe + fh - 1 := by
  ring

/-- The Auger rate per cell at fe = 1, fh = k minus the rate at fe = k, fh = 1 equals k(1 − k)(sa − sb). These are the two threshold fillings with all electron levels or all hole levels occupied. -/
theorem auger_rate_difference_full_electron_vs_full_hole_levels (sa sb k : ℝ) (hsa : 0 < sa) (hsb : 0 < sb) (hk : 0 < k) :
    k * (sa + sb * k) - k * (sa * k + sb) = k * (1 - k) * (sa - sb) := by
  ring

end AugerRecombinationAndGainInA
